import Mathlib

/-!
# Zipped nanowires: deflection at the zip edge and energy at the balance height

Two identical parallel elastic nanowires of length L, radius r and Young's modulus E are clamped on a rigid base, with a gap d between their facing surfaces. They are apart up to the height x, the zip edge, and adhere from there to their tips. Y is the adhesion energy released per zipped length. Treated as a slender beam with small slopes, each wire has the deflection w(z) = (d/2)(3z²/x² − 2z³/x³) at height z ≤ x. Counted from two straight, separate wires, the pair's energy is U(x) = Yq⁴/(3x³) − Y(L − x), the bending energy minus the adhesion energy released. Here q, given by q⁴ = 9πEr⁴d²/(4Y), is the edge height at which bending and adhesion balance; a zipped equilibrium requires q < L. The theorems evaluate these expressions for w and U, which are taken as given.
-/

open Real

namespace ZippedNanowiresDeflectionAtTheZip

/-- At the zip edge z = x, the cubic deflection of a wire equals d/2, half the gap. -/
theorem deflection_at_zip_edge_eq_half_gap (x d : ℝ) (hx : 0 < x) (hd : 0 < d) :
    d / 2 * (3 * x ^ 2 / x ^ 2 - 2 * x ^ 3 / x ^ 3) = d / 2 := by
  field_simp
  ring

/-- With the zip edge at the balance height q, the bending energy Yq⁴/(3q³) minus the released adhesion energy Y(L − q) equals Y(4q/3 − L). -/
theorem pair_energy_at_balance_height (Y L q : ℝ) (hY : 0 < Y) (hL : 0 < L) (hq : 0 < q) :
    Y * q ^ 4 / (3 * q ^ 3) - Y * (L - q) = Y * (4 * q / 3 - L) := by
  field_simp
  ring

end ZippedNanowiresDeflectionAtTheZip
